import Mathlib

/-!
# Sensitivity of the out-of-phase order to the measured angles in electron diffraction from a vicinal surface

Electrons of wavenumber k scatter once and elastically from a regular staircase of terraces with step height d. The out-of-phase conditions are the glancing angles θ, measured from the terrace plane, with 2kd sin θ = Nπ, where N = 2n + 1 and n is the order. At fixed energy, two successive out-of-phase angles θ and θ′ obey sin θ′ / sin θ = (N + 2)/N, so N = 2 sin θ / (sin θ′ − sin θ). The theorems give the two partial derivatives of this expression, which carry the errors of the angles into the inferred N. In them, th is the out-of-phase angle θ and tf is the next higher out-of-phase angle θ′, both in radians. Both angles are assumed positive, with different sines.
-/

open Real

namespace SensitivityOfTheOutOfPhase

/-- At fixed θ′, the derivative of N = 2 sin θ / (sin θ′ − sin θ) with respect to the lower out-of-phase angle θ is 2 cos θ sin θ′ / (sin θ′ − sin θ)². -/
theorem deriv_order_number_wrt_lower_angle (th tf : ℝ) (hth : 0 < th) (htf : 0 < tf) (hne : sin tf - sin th ≠ 0)
    (hne1 : (sin tf - sin th) ^ 2 ≠ 0) :
    deriv (fun th ↦ 2 * sin th / (sin tf - sin th)) th = 2 * cos th * sin tf / (sin tf - sin th) ^ 2 := by
  have hder : HasDerivAt (fun th ↦ 2 * sin th / (sin tf - sin th)) _ th :=
    ((hasDerivAt_id' _).sin.const_mul 2).fun_div ((hasDerivAt_id' _).sin.const_sub (sin tf)) hne
  rw [hder.deriv]
  ring

/-- At fixed θ, the derivative of N = 2 sin θ / (sin θ′ − sin θ) with respect to the next higher out-of-phase angle θ′ is −2 sin θ cos θ′ / (sin θ′ − sin θ)². -/
theorem deriv_order_number_wrt_higher_angle (th tf : ℝ) (hth : 0 < th) (htf : 0 < tf) (hne : sin tf - sin th ≠ 0)
    (hne1 : (sin tf - sin th) ^ 2 ≠ 0) :
    deriv (fun tf ↦ 2 * sin th / (sin tf - sin th)) tf = (-2) * sin th * cos tf / (sin tf - sin th) ^ 2 := by
  have hder : HasDerivAt (fun tf ↦ 2 * sin th / (sin tf - sin th)) _ tf :=
    (hasDerivAt_const _ (2 * sin th)).fun_div ((hasDerivAt_id' _).sin.sub_const (sin th)) hne
  rw [hder.deriv]
  ring

end SensitivityOfTheOutOfPhase
